import Mathlib

/-!
# Roughness of a stochastic etch automaton with neighbour coupling

An etched floor is modelled as an initially flat, periodic square lattice of columns of cubic cells of edge aa. In each of nn steps, a fresh random number decides whether a column loses a cell. The probability is x plus the coupling y times the summed depth differences, in cells, of its four neighbours (neighbour minus column). The mean depth is DD = aa·nn·x. Without coupling, the squared rms roughness is w₀² = aa·DD·(1 − x). With ε = 4y(nn − 1), the coupling changes the squared roughness w² by −εw₀² to first order. For nn ≥ 2 and ε ≤ min(x, 1 − x), a Fourier-mode estimate, taken as given here, yields w²/w₀² ≤ 1 − ε + 20y²(nn − 1)(4nn − 5)/6. The theorems are algebraic identities for these expressions, with all variables positive reals.
-/

open Real

namespace RoughnessOfAStochasticEtchAutomaton

/-- With ε = 4y(nn − 1), the difference between (5/6)ε² and the second-order term 20y²(nn − 1)(4nn − 5)/6 of the upper bound on w²/w₀² equals 10y²(nn − 1)/3. -/
theorem five_sixths_epsilon_sq_minus_second_order_term (y nn : ℝ) (hy : 0 < y) (hnn : 0 < nn) :
    5 * (4 * y * (nn - 1)) ^ 2 / 6 - 20 * y ^ 2 * (nn - 1) * (4 * nn - 5) / 6 = 10 * y ^ 2 * (nn - 1) / 3 := by
  ring

/-- The first-order loss of squared roughness εw₀², with the number of steps written as DD/(aa·x), equals 4y(1 − x)·DD·(DD − aa·x)/x. In this form the cell edge aa appears only in the factor DD − aa·x. -/
theorem first_order_roughness_loss_in_terms_of_depth_and_cell_size (x y aa DD : ℝ) (hx : 0 < x) (hy : 0 < y) (haa : 0 < aa) (hDD : 0 < DD) :
    aa * DD * (1 - x) * 4 * y * (DD / (aa * x) - 1) = 4 * y * (1 - x) * DD * (DD - aa * x) / x := by
  field_simp

end RoughnessOfAStochasticEtchAutomaton
